import Mathlib

/-!
# Chemical potentials in a regular AlAs–GaAs solid solution

An unstrained Al_xGa_{1−x}As film is treated as a regular solution of nA moles of AlAs and nB moles of GaAs at constant temperature T. Its excess Gibbs energy per mole of formula units is W·x(1−x), where x = nA/(nA + nB) is the mole fraction of AlAs and W is the interaction parameter. The symbol v stands for W/(RT), with R the gas constant, and is taken as positive here. The function being differentiated is the Gibbs energy of mixing divided by RT, that is, the Gibbs energy of the film minus that of the same amounts of pure solid AlAs and GaAs, divided by RT. Its derivative with respect to the amount of one component, with the other amount fixed, is that component's chemical potential relative to its pure solid, divided by RT.
-/

open Real

namespace ChemicalPotentialsInARegularAlas

/-- The chemical potential of AlAs in the film, relative to pure AlAs and divided by RT, is ln x + v(1 − x)², where x is the mole fraction of AlAs. It is obtained as the derivative of the Gibbs energy of mixing over RT with respect to the amount of AlAs. -/
theorem deriv_mixing_gibbs_energy_wrt_alas_amount (v nA nB : ℝ) (hv : 0 < v) (hnA : 0 < nA) (hnB : 0 < nB) :
    deriv (fun nA ↦ nA * log (nA / (nA + nB)) + nB * log (nB / (nA + nB)) + v * nA * nB / (nA + nB)) nA = log (nA / (nA + nB)) + v * (nB / (nA + nB)) ^ 2 := by
  have hder : HasDerivAt (fun nA ↦ nA * log (nA / (nA + nB)) + nB * log (nB / (nA + nB)) + v * nA * nB / (nA + nB)) _ nA :=
    (((hasDerivAt_id' _).fun_mul (((hasDerivAt_id' _).fun_div ((hasDerivAt_id' _).add_const nB) (by positivity)).log (by positivity))).fun_add ((((hasDerivAt_const _ nB).fun_div ((hasDerivAt_id' _).add_const nB) (by positivity)).log (by positivity)).const_mul nB)).fun_add ((((hasDerivAt_id' _).const_mul v).mul_const nB).fun_div ((hasDerivAt_id' _).add_const nB) (by positivity))
  rw [hder.deriv]
  field_simp
  ring

/-- The chemical potential of GaAs in the film, relative to pure GaAs and divided by RT, is ln(1 − x) + vx², where x is the mole fraction of AlAs. It is obtained as the derivative of the Gibbs energy of mixing over RT with respect to the amount of GaAs. -/
theorem deriv_mixing_gibbs_energy_wrt_gaas_amount (v nA nB : ℝ) (hv : 0 < v) (hnA : 0 < nA) (hnB : 0 < nB) :
    deriv (fun nB ↦ nA * log (nA / (nA + nB)) + nB * log (nB / (nA + nB)) + v * nA * nB / (nA + nB)) nB = log (nB / (nA + nB)) + v * (nA / (nA + nB)) ^ 2 := by
  have hder : HasDerivAt (fun nB ↦ nA * log (nA / (nA + nB)) + nB * log (nB / (nA + nB)) + v * nA * nB / (nA + nB)) _ nB :=
    (((((hasDerivAt_const _ nA).fun_div ((hasDerivAt_id' _).const_add nA) (by positivity)).log (by positivity)).const_mul nA).fun_add ((hasDerivAt_id' _).fun_mul (((hasDerivAt_id' _).fun_div ((hasDerivAt_id' _).const_add nA) (by positivity)).log (by positivity)))).fun_add (((hasDerivAt_id' _).const_mul (v * nA)).fun_div ((hasDerivAt_id' _).const_add nA) (by positivity))
  rw [hder.deriv]
  field_simp
  ring

end ChemicalPotentialsInARegularAlas
